import Mathlib

/-!
# Reduced mass and weighted transition sums for the infrared fundamental of a diatomic molecule

A diatomic molecule such as HCl, with atomic masses m1 and m2, is treated as a harmonic oscillator with a dipole moment linear in the bond extension, plus an uncoupled rigid rotor. Its energies are hc[w(vv + ½) + g·Jr(Jr + 1)], where w is the vibrational wavenumber, g the rotational constant B in wavenumber units, and vv and Jr the vibrational and rotational quantum numbers. The integrated intensity of the fundamental involves, for each initial level, the sum of signed transition wavenumbers weighted by squared transition dipole moments. The vibrational weights are vv + 1 for vv → vv + 1 and vv for vv → vv − 1. The rotational (Hönl–London) weights are (Jr + 1)/(2Jr + 1) for Jr → Jr + 1 and Jr/(2Jr + 1) for Jr → Jr − 1. The theorems take all variables as positive reals.
-/

open Real

namespace ReducedMassAndWeightedTransitionSums

/-- With the centre of mass at rest, the atoms move by the fractions m2/(m1 + m2) and m1/(m1 + m2) of the bond extension. The squares of these fractions, multiplied by m1 and m2 respectively, add up to the reduced mass m1·m2/(m1 + m2). -/
theorem mass_weighted_squared_displacements_eq_reduced_mass (m1 m2 : ℝ) (hm1 : 0 < m1) (hm2 : 0 < m2) :
    m1 * (m2 / (m1 + m2)) ^ 2 + m2 * (m1 / (m1 + m2)) ^ 2 = m1 * m2 / (m1 + m2) := by
  field_simp
  ring

/-- For Jr > 0, the changes 2(Jr + 1) and −2Jr of Jr(Jr + 1) in the steps Jr → Jr + 1 and Jr → Jr − 1, averaged with the Hönl–London weights, give 2. -/
theorem honl_london_mean_rotational_change_eq_two (Jr : ℝ) (hJr : 0 < Jr) :
    (2 * (Jr + 1) ^ 2 - 2 * Jr ^ 2) / (2 * Jr + 1) = 2 := by
  field_simp
  ring

/-- The rotationally averaged signed wavenumbers w + 2g of the step vv → vv + 1 and 2g − w of the step vv → vv − 1, weighted by vv + 1 and vv respectively, add up to w + 2g(2vv + 1). -/
theorem weighted_sum_of_up_and_down_transition_wavenumbers (w g vv : ℝ) (hw : 0 < w) (hg : 0 < g) (hvv : 0 < vv) :
    (vv + 1) * (w + 2 * g) + vv * (2 * g - w) = w + 2 * g * (2 * vv + 1) := by
  ring

end ReducedMassAndWeightedTransitionSums
